import Mathlib

/-!
# Velocity Verlet energy error in a head-on collision with exponential repulsion

Two classical atoms, such as boron and silicon, collide head-on. Their separation r is integrated by velocity Verlet with time step hs; Mr is the reduced mass and V(r) the potential. In one step, ps is the half-step relative velocity, and Ga and Gb are dV/dr at the start and end. The relative velocity thus goes from ps + hs·Ga/(2Mr) to ps − hs·Gb/(2Mr).

For V(r) = V₀·exp(−r/bl), bl is the decay length, vs the relative speed far away, Es = Mr·vs²/2 the true centre-of-mass energy, and us = V(r)/Es. With primes denoting derivatives in r, V′ = −Es·us/bl and V″ = Es·us/bl². The leading-order energy error is taken as given: hs²·(V′²/(24Mr) − w²V″/12), where the relative velocity w obeys w² = vs²(1 − us) to this order.
-/

open Real

namespace VelocityVerletEnergyErrorInA

/-- In one velocity Verlet step, the kinetic energy of the relative motion changes by −hs·ps·(Ga + Gb)/2 + hs²·(Gb² − Ga²)/(8Mr). -/
theorem kinetic_energy_change_in_one_verlet_step (hs Mr ps Ga Gb : ℝ) (hhs : 0 < hs) (hMr : 0 < Mr) :
    Mr * ((ps - hs * Gb / (2 * Mr)) ^ 2 - (ps + hs * Ga / (2 * Mr)) ^ 2) / 2 = (-hs) * ps * (Ga + Gb) / 2 + hs ^ 2 * (Gb ^ 2 - Ga ^ 2) / (8 * Mr) := by
  field_simp
  ring

/-- For the exponential potential, the leading-order expression for the energy error, divided by the centre-of-mass energy Es, equals (vs·hs/bl)²·(5us² − 4us)/48. -/
theorem leading_relative_energy_error_for_exponential_potential (hs Mr bl vs us Es : ℝ) (hhs : 0 < hs) (hMr : 0 < Mr) (hbl : 0 < bl) (hvs : 0 < vs)
    (hus : 0 < us) (eEs : Es = Mr * vs ^ 2 / 2) :
    hs ^ 2 * ((Es * us / bl) ^ 2 / (24 * Mr) - vs ^ 2 * (1 - us) * Es * us / (12 * bl ^ 2)) / Es = (vs * hs / bl) ^ 2 * (5 * us ^ 2 - 4 * us) / 48 := by
  subst eEs
  field_simp
  ring

end VelocityVerletEnergyErrorInA
